import Mathlib

/-!
# Apparent current exponent of electromigration lifetime near the Blech threshold

An Al line on TiN fails when an existing cathode void reaches a set length. The electron wind drives the atoms against a steady stress gradient. With temperature, stress difference and line length fixed, the drift velocity is proportional to J − cc, where J is the current density magnitude and cc the Blech threshold current density. For J > cc the lifetime is t = A/(J − cc) with A constant, so log(1/(J − cc)) is ln(t/A).

Black's law takes t proportional to J⁻ⁿ. The local exponent is n = −d ln t/d ln J = −J·d ln t/dJ. J2 is a second current density. For a straight-line fit through three points, u1, u2, u3 stand for the logarithms of the current densities, w1, w2, w3 for the logarithms of the lifetimes, and ub, wb for their respective means.
-/

open Real

namespace ApparentCurrentExponentOfElectromigrationLifetime

/-- For positive J and cc with J ≠ cc, −J times the derivative of ln(1/(J − cc)) with respect to J equals J/(J − cc). Above threshold this is the local current exponent n of the lifetime. -/
theorem local_exponent_of_threshold_law (J cc : ℝ) (hJ : 0 < J) (hcc : 0 < cc) (hne : J - cc ≠ 0) :
    (-J) * deriv (fun J ↦ log (1 / (J - cc))) J = J / (J - cc) := by
  have hder : HasDerivAt (fun J ↦ log (1 / (J - cc))) _ J :=
    ((hasDerivAt_const _ 1).fun_div ((hasDerivAt_id' _).sub_const cc) hne).log (by positivity)
  rw [hder.deriv]
  field_simp
  ring

/-- For three data points, three times the sum of the products of the deviations of u and w from their means equals the sum, over the three pairs of points, of the difference in u times the difference in w. -/
theorem three_point_centered_products_eq_pairwise_products (u1 u2 u3 w1 w2 w3 ub wb : ℝ) (eub : ub = (u1 + u2 + u3) / 3)
    (ewb : wb = (w1 + w2 + w3) / 3) :
    3 * ((u1 - ub) * (w1 - wb) + (u2 - ub) * (w2 - wb) + (u3 - ub) * (w3 - wb)) = (u1 - u2) * (w1 - w2) + (u1 - u3) * (w1 - w3) + (u2 - u3) * (w2 - w3) := by
  subst ewb eub
  ring

/-- For two distinct positive current densities J and J2, both different from the positive threshold cc, the difference of the local exponents J/(J − cc) and J2/(J2 − cc), divided by the difference of 1/(J − cc) and 1/(J2 − cc), equals cc. -/
theorem exponent_slope_against_inverse_excess_current_eq_threshold (J J2 cc : ℝ) (hJ : 0 < J) (hJ2 : 0 < J2) (hcc : 0 < cc)
    (hne : 1 / (J - cc) - 1 / (J2 - cc) ≠ 0) (hne1 : J - cc ≠ 0) (hne2 : J2 - cc ≠ 0) :
    (J / (J - cc) - J2 / (J2 - cc)) / (1 / (J - cc) - 1 / (J2 - cc)) = cc := by
  grind

/-- For positive J and cc with J ≠ cc, the local exponent n = J/(J − cc) satisfies −J·dn/dJ = n(n − 1). -/
theorem neg_derivative_of_exponent_in_log_current (J cc : ℝ) (hJ : 0 < J) (hcc : 0 < cc) (hne : J - cc ≠ 0) :
    (-J) * deriv (fun J ↦ J / (J - cc)) J = J / (J - cc) * (J / (J - cc) - 1) := by
  have hder : HasDerivAt (fun J ↦ J / (J - cc)) _ J :=
    (hasDerivAt_id' _).fun_div ((hasDerivAt_id' _).sub_const cc) hne
  rw [hder.deriv]
  field_simp
  ring

end ApparentCurrentExponentOfElectromigrationLifetime
